import Mathlib

/-!
# Algebraic steps toward the closed form of the Hartmann–Tran line profile

The Hartmann–Tran profile of a line at frequency ω₀ is built from the Maxwell averages ⟨1/D⟩ and ⟨u²/D⟩, where D = a+iKu_z+C₂′u². Here u is velocity divided by the most probable speed v₀, z the beam direction, K = ω₀v₀/c, a = i(ω₀−ω)+C₀′ at light frequency ω, and C₀′+C₂′u² the complex collisional loss rate of coherence.

Put y = K/(2C₂′), bt = √(a/C₂′+y²) and r = √(1+C₂′t), with t the time. Define E by ⟨exp(−Dt)⟩ = E/r³. M0, M2 and M4 stand for the integrals of E, E/r² and E/r⁴ over r from 1 to ∞. Wa and Wb stand for the Faddeeva function values w(i(bt−y)) and w(i(bt+y)).

These quantities are generally complex; the theorems take them real, with r, bt, y, Wa and Wb positive. The formulas for M0, M2 and M4 are hypotheses.
-/

open Real

namespace AlgebraicStepsTowardTheClosedForm

/-- The exponent ln E = −(bt² − y²)(r² − 1) − y²(r² − 1)²/r² equals bt² + y² − bt²r² − y²/r². -/
theorem exponent_expanded_in_r (r bt y : ℝ) (hr : 0 < r) (hbt : 0 < bt) (hy : 0 < y) :
    (-(bt ^ 2 - y ^ 2)) * (r ^ 2 - 1) - y ^ 2 * (r ^ 2 - 1) ^ 2 / r ^ 2 = bt ^ 2 + y ^ 2 - bt ^ 2 * r ^ 2 - y ^ 2 / r ^ 2 := by
  field_simp
  ring

/-- Completing the square writes the expanded exponent of E as (bt − y)² − (bt·r − y/r)². -/
theorem exponent_completed_square_with_difference (r bt y : ℝ) (hr : 0 < r) (hbt : 0 < bt) (hy : 0 < y) :
    bt ^ 2 + y ^ 2 - bt ^ 2 * r ^ 2 - y ^ 2 / r ^ 2 = (bt - y) ^ 2 - (bt * r - y / r) ^ 2 := by
  field_simp
  ring

/-- The same exponent also equals (bt + y)² − (bt·r + y/r)². -/
theorem exponent_completed_square_with_sum (r bt y : ℝ) (hr : 0 < r) (hbt : 0 < bt) (hy : 0 < y) :
    bt ^ 2 + y ^ 2 - bt ^ 2 * r ^ 2 - y ^ 2 / r ^ 2 = (bt + y) ^ 2 - (bt * r + y / r) ^ 2 := by
  field_simp
  ring

/-- Assume M2 = √π(Wa − Wb)/(4y), M0 = √π(Wa + Wb)/(4·bt) and M4 = (M2 + 2·bt²·M0 − 1)/(2y²). Then 1 − 2(bt² − y²)M2 − 4y²(M2 − M4), the expression for C₂′⟨u²/D⟩, equals −1 + (√π/(2y))·[(1 − (bt − y)²)Wa − (1 − (bt + y)²)Wb]. -/
theorem speed_squared_average_expression_in_faddeeva_values (bt y Wa Wb M2 M0 M4 : ℝ) (hbt : 0 < bt) (hy : 0 < y) (hWa : 0 < Wa) (hWb : 0 < Wb)
    (eM2 : M2 = √π * (Wa - Wb) / (4 * y)) (eM0 : M0 = √π * (Wa + Wb) / (4 * bt))
    (eM4 : M4 = (M2 + 2 * bt ^ 2 * M0 - 1) / (2 * y ^ 2)) :
    1 - 2 * (bt ^ 2 - y ^ 2) * M2 - 4 * y ^ 2 * (M2 - M4) = (-1) + √π / (2 * y) * ((1 - (bt - y) ^ 2) * Wa - (1 - (bt + y) ^ 2) * Wb) := by
  subst eM4 eM0 eM2
  field_simp
  ring

end AlgebraicStepsTowardTheClosedForm
